import Mathlib

/-!
# Mean removal depth in wafer edge polishing at two pad speeds

A silicon wafer turns about its axis while a pad polishes a cylindrical land on its edge. Preston's law gives the local removal rate as coefficient times contact pressure times relative speed of the two surfaces. The edge radius is rr, the width of the land across the edge profile ww, the speed of the edge vv, the constant Preston coefficient kk, the normal force summed over the contact ff and the polishing time tt. The mean depth is the removed volume divided by the land area 2π·rr·ww, and it is small compared with rr. It equals kk·|vv − pad speed|·ff·tt / (2π·rr·ww), where the pad speed is that of the pad surface along the edge, counted positive in the direction in which the edge moves.
-/

open Real

namespace MeanRemovalDepthInWaferEdge

/-- When the pad surface moves along with the edge at the same speed, the mean removal depth is zero. -/
theorem depth_eq_zero_of_pad_speed_eq_edge_speed (rr ww vv kk ff tt : ℝ) (hrr : 0 < rr) (hww : 0 < ww) (hvv : 0 < vv) (hkk : 0 < kk)
    (hff : 0 < ff) (htt : 0 < tt) :
    kk * |vv - vv| * ff * tt / (2 * π * rr * ww) = 0 := by
  norm_num

/-- When the pad surface moves in the direction of the edge at twice the edge speed, the mean removal depth is the same as with the pad held still. -/
theorem depth_at_twice_edge_speed_eq_depth_with_pad_at_rest (rr ww vv kk ff tt : ℝ) (hrr : 0 < rr) (hww : 0 < ww) (hvv : 0 < vv) (hkk : 0 < kk)
    (hff : 0 < ff) (htt : 0 < tt) :
    kk * |vv - 2 * vv| * ff * tt / (2 * π * rr * ww) = kk * vv * ff * tt / (2 * π * rr * ww) := by
  grind

end MeanRemovalDepthInWaferEdge
